import Mathlib

/-!
# Falling spheres in a gas: error propagation for crossover length, crossover time and gas drift

Identical small spheres fall steadily through a gas and diffuse. From xn independent tracks of duration xt come the mean fall xz and the pooled one-axis displacement variance xS. Their errors are independent, with variances xS/xn for xz and 2·xS²/(2·xn − 1) for xS, and are carried through to first order. Without gas drift, the mean fall equals the rms one-axis displacement at the length xS/xz, reached at the time xS·xt/xz².

With a common downward gas velocity U, two series a and b at different pressures are compared. Here ga and gb are displacement variance divided by tracking time, and ha and hb are mean fall divided by tracking time. Both series obey h = K·g + U, where K is the reciprocal crossover length without drift. Hence K = (ha − hb)/(ga − gb) and U = (ga·hb − gb·ha)/(ga − gb).
-/

open Real

namespace FallingSpheresInAGasError

/-- The first-order relative variance of the crossover length xS/xz is 2/(2·xn − 1) plus the crossover length divided by xn times the mean fall. -/
theorem crossover_length_relative_variance (xS xz xn : ℝ) (hxS : 0 < xS) (hxz : 0 < xz) (hxn : 0 < xn) (hne : 2 * xn - 1 ≠ 0) :
    ((deriv (fun xS ↦ xS / xz) xS) ^ 2 * 2 * xS ^ 2 / (2 * xn - 1) + (deriv (fun xz ↦ xS / xz) xz) ^ 2 * xS / xn) / (xS / xz) ^ 2 = 2 / (2 * xn - 1) + xS / xz / (xn * xz) := by
  have hder1 : HasDerivAt (fun xS ↦ xS / xz) _ xS :=
    (hasDerivAt_id' _).div_const xz
  have hder2 : HasDerivAt (fun xz ↦ xS / xz) _ xz :=
    (hasDerivAt_const _ xS).fun_div (hasDerivAt_id' _) (by positivity)
  rw [hder1.deriv, hder2.deriv]
  field_simp
  ring

/-- The first-order relative variance of the crossover time xS·xt/xz² is 2/(2·xn − 1) + 4·xS/(xn·xz²). -/
theorem crossover_time_relative_variance (xt xS xz xn : ℝ) (hxt : 0 < xt) (hxS : 0 < xS) (hxz : 0 < xz) (hxn : 0 < xn)
    (hne : 2 * xn - 1 ≠ 0) :
    ((deriv (fun xS ↦ xS * xt / xz ^ 2) xS) ^ 2 * 2 * xS ^ 2 / (2 * xn - 1) + (deriv (fun xz ↦ xS * xt / xz ^ 2) xz) ^ 2 * xS / xn) / (xS * xt / xz ^ 2) ^ 2 = 2 / (2 * xn - 1) + 4 * xS / (xn * xz ^ 2) := by
  have hder1 : HasDerivAt (fun xS ↦ xS * xt / xz ^ 2) _ xS :=
    ((hasDerivAt_id' _).mul_const xt).div_const (xz ^ 2)
  have hder2 : HasDerivAt (fun xz ↦ xS * xt / xz ^ 2) _ xz :=
    (hasDerivAt_const _ (xS * xt)).fun_div ((hasDerivAt_id' _).fun_pow 2) (by positivity)
  rw [hder1.deriv, hder2.deriv]
  field_simp
  ring

/-- The derivative of the inferred gas velocity U with respect to ga, with the other three data fixed, is K·gb/(ga − gb). -/
theorem deriv_gas_drift_wrt_ga (ga gb ha hb : ℝ) (hga : 0 < ga) (hgb : 0 < gb) (hha : 0 < ha) (hhb : 0 < hb)
    (hne : ga - gb ≠ 0) :
    deriv (fun ga ↦ (ga * hb - gb * ha) / (ga - gb)) ga = (ha - hb) / (ga - gb) * gb / (ga - gb) := by
  have hder : HasDerivAt (fun ga ↦ (ga * hb - gb * ha) / (ga - gb)) _ ga :=
    (((hasDerivAt_id' _).mul_const hb).sub_const (gb * ha)).fun_div ((hasDerivAt_id' _).sub_const gb) hne
  rw [hder.deriv]
  field_simp
  ring

/-- The derivative of the inferred gas velocity U with respect to gb, with the other three data fixed, is −K·ga/(ga − gb). -/
theorem deriv_gas_drift_wrt_gb (ga gb ha hb : ℝ) (hga : 0 < ga) (hgb : 0 < gb) (hha : 0 < ha) (hhb : 0 < hb)
    (hne : ga - gb ≠ 0) :
    deriv (fun gb ↦ (ga * hb - gb * ha) / (ga - gb)) gb = (-(ha - hb)) / (ga - gb) * ga / (ga - gb) := by
  have hder : HasDerivAt (fun gb ↦ (ga * hb - gb * ha) / (ga - gb)) _ gb :=
    (((hasDerivAt_id' _).mul_const ha).const_sub (ga * hb)).fun_div ((hasDerivAt_id' _).const_sub ga) hne
  rw [hder.deriv]
  field_simp
  ring

/-- The derivative of the inferred reciprocal crossover length K with respect to ga, with the other three data fixed, is −K/(ga − gb). -/
theorem deriv_reciprocal_length_wrt_ga (ga gb ha hb : ℝ) (hga : 0 < ga) (hgb : 0 < gb) (hha : 0 < ha) (hhb : 0 < hb)
    (hne : ga - gb ≠ 0) :
    deriv (fun ga ↦ (ha - hb) / (ga - gb)) ga = (-(ha - hb)) / (ga - gb) / (ga - gb) := by
  have hder : HasDerivAt (fun ga ↦ (ha - hb) / (ga - gb)) _ ga :=
    (hasDerivAt_const _ (ha - hb)).fun_div ((hasDerivAt_id' _).sub_const gb) hne
  rw [hder.deriv]
  field_simp
  ring

end FallingSpheresInAGasError
